import Mathlib

/-!
# Dirichlet function of a periodic potential and the one-gap case

A particle moves in a real, continuous potential of period a, with H = −d²/dx² + V(x) in units where ħ²/(2m) = 1. The energy is en, and v is the value V(x). The transfer matrix with rows (al, b) and (g, d) carries (ψ, ψ′) from x to x + a. A prime means d/dx. Moving x gives b′ = d − al and b″ = 2(v − en)b − 2g.

If exactly one gap is open, r0 is the bottom of the lowest band, and r1 and r2 are the lower and upper edges of the gap. The Dirichlet eigenvalue on (x, x + a) that belongs to this gap is u. Ren and Ru are the values at en and u of the cubic R(E) = (E − r0)(E − r1)(E − r2).
-/

open Real

namespace DirichletFunctionOfAPeriodicPotential

/-- With b′ = d − al and b″ = 2(v − en)b − 2g inserted, the expression 2bb″ − b′² + 4(en − v)b² equals four times the determinant of the transfer matrix minus the square of its trace. -/
theorem dirichlet_function_expression_eq_four_det_sub_trace_sq (al b g d v en : ℝ) :
    2 * b * (2 * (v - en) * b - 2 * g) - (d - al) ^ 2 + 4 * (en - v) * b ^ 2 = 4 * (al * d - b * g) - (al + d) ^ 2 := by
  ring

/-- For one open gap, F = en − u satisfies 2FF″ − F′² + 4(en − V)F² = 4R(en) when u′² = −4R(u), u″ = −2 dR/du and the trace formula V = r0 + r1 + r2 − 2u are inserted. -/
theorem one_gap_polynomial_equation_of_dirichlet_motion_and_trace_formula (en u r0 r1 r2 Ren Ru : ℝ) (eRen : Ren = (en - r0) * (en - r1) * (en - r2))
    (eRu : Ru = (u - r0) * (u - r1) * (u - r2)) :
    4 * (en - u) * deriv (fun u ↦ (u - r0) * (u - r1) * (u - r2)) u + 4 * Ru + 4 * (en - (r0 + r1 + r2 - 2 * u)) * (en - u) ^ 2 = 4 * Ren := by
  subst eRu eRen
  have hder : HasDerivAt (fun u ↦ (u - r0) * (u - r1) * (u - r2)) _ u :=
    (((hasDerivAt_id' _).sub_const r0).fun_mul ((hasDerivAt_id' _).sub_const r1)).fun_mul ((hasDerivAt_id' _).sub_const r2)
  rw [hder.deriv]
  ring

end DirichletFunctionOfAPeriodicPotential
